import Mathlib

/-!
# Rise and decay of the temperature in a wafer scanned under an EUV slit

A wafer, modelled as an unbounded sheet of thickness t, moves at speed u toward +x under a slit that heats it. Its thermal conductivity kp and its heat capacity per unit volume C are constant. The chuck, at uniform temperature, removes the power g·θ per unit area, where θ is the wafer temperature averaged over the thickness, minus the chuck temperature. The temperature field is steady in the frame of the slit. For heating concentrated on the line x = 0, θ is proportional to exp(a·x) before the line and to exp(−b·x) after it, so 1/a is the rise length and 1/b the decay length. S stands for √((C·t·u)² + 4·kp·t·g). W is the width of a slit of finite width.
-/

open Real

namespace RiseAndDecayOfTheTemperature

/-- The spatial rates a and b, at which the temperature rises before the heated line and decays after it, add up to S divided by the conductivity and the thickness of the wafer. -/
theorem sum_of_rise_and_decay_rates (kp t C u g S a b : ℝ) (hkp : 0 < kp) (ht : 0 < t) (hC : 0 < C) (hu : 0 < u) (hg : 0 < g)
    (eS : S = √((C * t * u) ^ 2 + 4 * kp * t * g)) (ea : a = (S + C * t * u) / (2 * kp * t))
    (eb : b = (S - C * t * u) / (2 * kp * t)) :
    a + b = S / (kp * t) := by
  subst eb ea eS
  ring

/-- The slit width divided by the sum of the rise length 1/a and the decay length 1/b equals the chuck conductance per unit area times the slit width, divided by S. -/
theorem slit_width_over_sum_of_rise_and_decay_lengths (kp t C u g W S a b : ℝ) (hkp : 0 < kp) (ht : 0 < t) (hC : 0 < C) (hu : 0 < u)
    (hg : 0 < g) (hW : 0 < W) (hne : a + b ≠ 0)
    (eS : S = √((C * t * u) ^ 2 + 4 * kp * t * g)) (ea : a = (S + C * t * u) / (2 * kp * t))
    (eb : b = (S - C * t * u) / (2 * kp * t)) :
    a * b * W / (a + b) = g * W / S := by
  subst eb ea eS
  grind

end RiseAndDecayOfTheTemperature
